import Mathlib

/-!
# Zinc current in pulse plating of a copper–zinc film

A copper–zinc film is plated with a periodic rectangular current pulse. Current densities are positive when cathodic. The applied current density is ip for a time ton and zero for a time toff. Copper deposits throughout at the constant current density ia. The interface has a constant capacitance C per area, and the zinc current density falls linearly with electrode potential, with slope −g. The relaxation time is th = C/g. Time is t from the start of the pulse and s from its end. The zinc current density is jon during the pulse and joff after it, negative when zinc dissolves. P is the coefficient of the decaying exponential subtracted in jon, and Q is the coefficient of the one added in joff.
-/

open Real

namespace ZincCurrentInPulsePlatingOf

/-- During the pulse, the stated exponential form of the zinc current density satisfies the interfacial charge balance: th times its time derivative equals the applied current density minus the copper and zinc current densities. -/
theorem pulse_zinc_current_satisfies_charge_balance (t ip ia ton toff th P jon : ℝ) (ht : 0 < t) (hip : 0 < ip) (hia : 0 < ia)
    (hton : 0 < ton) (htoff : 0 < toff) (hth : 0 < th)
    (hne : 1 - exp ((-(ton + toff)) / th) ≠ 0)
    (eP : P = ip * (1 - exp ((-toff) / th)) / (1 - exp ((-(ton + toff)) / th)))
    (ejon : jon = ip - ia - P * exp ((-t) / th)) :
    th * deriv (fun t ↦ ip - ia - ip * (1 - exp ((-toff) / th)) / (1 - exp ((-(ton + toff)) / th)) * exp ((-t) / th)) t = ip - ia - jon := by
  subst ejon eP
  have hder : HasDerivAt (fun t ↦ ip - ia - ip * (1 - exp ((-toff) / th)) / (1 - exp ((-(ton + toff)) / th)) * exp ((-t) / th)) _ t :=
    (((hasDerivAt_id' _).fun_neg.div_const th).exp.const_mul (ip * (1 - exp ((-toff) / th)) / (1 - exp ((-(ton + toff)) / th)))).const_sub (ip - ia)
  rw [hder.deriv]
  field_simp
  ring

/-- During the off-time, the stated exponential form of the zinc current density satisfies the charge balance with zero applied current: th times its time derivative equals minus the sum of the copper and zinc current densities. -/
theorem off_time_zinc_current_satisfies_charge_balance (s ip ia ton toff th Q joff : ℝ) (hs : 0 < s) (hip : 0 < ip) (hia : 0 < ia)
    (hton : 0 < ton) (htoff : 0 < toff) (hth : 0 < th)
    (hne : 1 - exp ((-(ton + toff)) / th) ≠ 0)
    (eQ : Q = ip * (1 - exp ((-ton) / th)) / (1 - exp ((-(ton + toff)) / th)))
    (ejoff : joff = (-ia) + Q * exp ((-s) / th)) :
    th * deriv (fun s ↦ (-ia) + ip * (1 - exp ((-ton) / th)) / (1 - exp ((-(ton + toff)) / th)) * exp ((-s) / th)) s = (-ia) - joff := by
  subst ejoff eQ
  have hder : HasDerivAt (fun s ↦ (-ia) + ip * (1 - exp ((-ton) / th)) / (1 - exp ((-(ton + toff)) / th)) * exp ((-s) / th)) _ s :=
    (((hasDerivAt_id' _).fun_neg.div_const th).exp.const_mul (ip * (1 - exp ((-ton) / th)) / (1 - exp ((-(ton + toff)) / th)))).const_add (-ia)
  rw [hder.deriv]
  field_simp
  ring

end ZincCurrentInPulsePlatingOf
